import Mathlib

/-!
# Heating of a bead by atom recombination: diffusion, inferred parameters and their error sensitivity

Dilute atoms in steady, stagnant gas recombine on a spherical bead of radius b, held at gas temperature. Walls are remote, gas-phase recombination is absent, and Fick's law holds up to the surface. Atoms have diffusivity Ds, mean speed vs and recombination probability gs per impact; hs is net inward flux divided by surface density. ns is the surface atom density in the first theorem, elsewhere the distant density; r is distance from the centre. The bead keeps a fraction Bs of the energy Es released per molecule, receiving power P. Both Bs·ns and hs are inferred from the line through two beads' values of 4πb²/P against b. X1, X2 are their true values of hs·b/Ds, and e1, e2 their relative power errors. Finally, z stands for X1, and rs is the radius ratio X2/X1.
-/

open Real

namespace HeatingOfABeadByAtom

/-- With surface density ns, the net inward flux J = ns·gs·vs/(2(2 − gs)) equals the fraction gs of the incident flux ns·vs/4 + J/2, which includes the drift to first order. -/
theorem net_flux_satisfies_surface_balance_with_drift (ns vs gs : ℝ) (hns : 0 < ns) (hvs : 0 < vs) (hgs : 0 < gs) (hne : 2 * (2 - gs) ≠ 0) :
    gs * (ns * vs / 4 + ns * gs * vs / (2 * (2 - gs)) / 2) = ns * gs * vs / (2 * (2 - gs)) := by
  grind

/-- For the density profile ns − (ns − n₀)·b/r with surface density n₀ = ns/(1 + hs·b/Ds), the inward diffusive flux at r = b equals the recombination flux hs·n₀. -/
theorem diffusive_flux_equals_surface_recombination_flux (b Ds hs ns : ℝ) (hb : 0 < b) (hDs : 0 < Ds) (hhs : 0 < hs) (hns : 0 < ns) :
    Ds * deriv (fun r ↦ ns - (ns - ns / (1 + hs * b / Ds)) * b / r) b = hs * ns / (1 + hs * b / Ds) := by
  have hder : HasDerivAt (fun r ↦ ns - (ns - ns / (1 + hs * b / Ds)) * b / r) _ b :=
    ((hasDerivAt_const _ ((ns - ns / (1 + hs * b / Ds)) * b)).fun_div (hasDerivAt_id' _) (by positivity)).const_sub ns
  rw [hder.deriv]
  field_simp
  ring

/-- For the power P = 4πb²·Bs·(Es/2)·hs·ns/(1 + hs·b/Ds), the ratio 4πb²/P equals s·(Ds/hs + b), a straight line in the radius with slope s = 2/(Bs·ns·Es·Ds). -/
theorem area_per_power_is_linear_in_radius (b Ds hs ns Bs Es : ℝ) (hb : 0 < b) (hDs : 0 < Ds) (hhs : 0 < hs) (hns : 0 < ns)
    (hBs : 0 < Bs) (hEs : 0 < Es) :
    4 * π * b ^ 2 / (4 * π * b ^ 2 * Bs * (Es / 2) * hs * ns / (1 + hs * b / Ds)) = 2 / (Bs * ns * Es * Ds) * (Ds / hs + b) := by
  field_simp

/-- If hs = gs·vs/(2(2 − gs)), the recombination probability is recovered as gs = 4hs/(vs + 2hs). -/
theorem recombination_probability_from_surface_rate_coefficient (vs gs : ℝ) (hvs : 0 < vs) (hgs : 0 < gs) (hne : vs + 2 * (gs * vs / (2 * (2 - gs))) ≠ 0)
    (hne1 : 2 * (2 - gs) ≠ 0) :
    4 * (gs * vs / (2 * (2 - gs))) / (vs + 2 * (gs * vs / (2 * (2 - gs)))) = gs := by
  grind

/-- At zero errors, the ratio of the inferred to the true product Bs·ns has derivative −(1 + X1)/(X2 − X1) with respect to the first bead's relative power error e1. -/
theorem density_product_sensitivity_to_first_power_error (X1 X2 : ℝ) (hX1 : 0 < X1) (hX2 : 0 < X2)
    (hne : (1 + X2) / (1 + 0) - (1 + X1) / (1 + 0) ≠ 0) (hne1 : X2 - X1 ≠ 0) :
    deriv (fun e1 ↦ (X2 - X1) / ((1 + X2) / (1 + 0) - (1 + X1) / (1 + e1))) 0 = (-(1 + X1)) / (X2 - X1) := by
  have hder : HasDerivAt (fun e1 ↦ (X2 - X1) / ((1 + X2) / (1 + 0) - (1 + X1) / (1 + e1))) _ 0 :=
    (hasDerivAt_const _ (X2 - X1)).fun_div (((hasDerivAt_const _ (1 + X1)).fun_div ((hasDerivAt_id' _).const_add 1) (by positivity)).const_sub ((1 + X2) / (1 + 0))) (by positivity)
  rw [hder.deriv]
  grind

/-- At zero errors, the ratio of the inferred to the true product Bs·ns has derivative (1 + X2)/(X2 − X1) with respect to the second bead's relative power error e2. -/
theorem density_product_sensitivity_to_second_power_error (X1 X2 : ℝ) (hX1 : 0 < X1) (hX2 : 0 < X2)
    (hne : (1 + X2) / (1 + 0) - (1 + X1) / (1 + 0) ≠ 0) (hne1 : X2 - X1 ≠ 0) :
    deriv (fun e2 ↦ (X2 - X1) / ((1 + X2) / (1 + e2) - (1 + X1) / (1 + 0))) 0 = (1 + X2) / (X2 - X1) := by
  have hder : HasDerivAt (fun e2 ↦ (X2 - X1) / ((1 + X2) / (1 + e2) - (1 + X1) / (1 + 0))) _ 0 :=
    (hasDerivAt_const _ (X2 - X1)).fun_div (((hasDerivAt_const _ (1 + X2)).fun_div ((hasDerivAt_id' _).const_add 1) (by positivity)).sub_const ((1 + X1) / (1 + 0))) (by positivity)
  rw [hder.deriv]
  grind

/-- At zero errors, the ratio of the inferred to the true surface rate coefficient hs has derivative K = (1 + X1)(1 + X2)/(X2 − X1) with respect to the first bead's relative power error e1. -/
theorem rate_coefficient_sensitivity_to_first_power_error (X1 X2 : ℝ) (hX1 : 0 < X1) (hX2 : 0 < X2)
    (hne : X2 * (1 + X1) / (1 + 0) - X1 * (1 + X2) / (1 + 0) ≠ 0) (hne1 : X2 - X1 ≠ 0) :
    deriv (fun e1 ↦ ((1 + X2) / (1 + 0) - (1 + X1) / (1 + e1)) / (X2 * (1 + X1) / (1 + e1) - X1 * (1 + X2) / (1 + 0))) 0 = (1 + X1) * (1 + X2) / (X2 - X1) := by
  have hder : HasDerivAt (fun e1 ↦ ((1 + X2) / (1 + 0) - (1 + X1) / (1 + e1)) / (X2 * (1 + X1) / (1 + e1) - X1 * (1 + X2) / (1 + 0))) _ 0 :=
    (((hasDerivAt_const _ (1 + X1)).fun_div ((hasDerivAt_id' _).const_add 1) (by positivity)).const_sub ((1 + X2) / (1 + 0))).fun_div (((hasDerivAt_const _ (X2 * (1 + X1))).fun_div ((hasDerivAt_id' _).const_add 1) (by positivity)).sub_const (X1 * (1 + X2) / (1 + 0))) (by positivity)
  rw [hder.deriv]
  grind

/-- At zero errors, the ratio of the inferred to the true surface rate coefficient hs has derivative −K = −(1 + X1)(1 + X2)/(X2 − X1) with respect to the second bead's relative power error e2. -/
theorem rate_coefficient_sensitivity_to_second_power_error (X1 X2 : ℝ) (hX1 : 0 < X1) (hX2 : 0 < X2)
    (hne : X2 * (1 + X1) / (1 + 0) - X1 * (1 + X2) / (1 + 0) ≠ 0) (hne1 : X2 - X1 ≠ 0) :
    deriv (fun e2 ↦ ((1 + X2) / (1 + e2) - (1 + X1) / (1 + 0)) / (X2 * (1 + X1) / (1 + 0) - X1 * (1 + X2) / (1 + e2))) 0 = (-(1 + X1)) * (1 + X2) / (X2 - X1) := by
  have hder : HasDerivAt (fun e2 ↦ ((1 + X2) / (1 + e2) - (1 + X1) / (1 + 0)) / (X2 * (1 + X1) / (1 + 0) - X1 * (1 + X2) / (1 + e2))) _ 0 :=
    (((hasDerivAt_const _ (1 + X2)).fun_div ((hasDerivAt_id' _).const_add 1) (by positivity)).sub_const ((1 + X1) / (1 + 0))).fun_div (((hasDerivAt_const _ (X1 * (1 + X2))).fun_div ((hasDerivAt_id' _).const_add 1) (by positivity)).const_sub (X2 * (1 + X1) / (1 + 0))) (by positivity)
  rw [hder.deriv]
  grind

/-- For the recombination probability gs = 4hs/(vs + 2hs) at fixed mean speed, hs times the derivative of ln gs with respect to hs equals 1 − gs/2. -/
theorem relative_sensitivity_of_probability_to_rate_coefficient (hs vs : ℝ) (hhs : 0 < hs) (hvs : 0 < vs) :
    hs * deriv (fun hs ↦ log (4 * hs / (vs + 2 * hs))) hs = 1 - 4 * hs / (vs + 2 * hs) / 2 := by
  have hder : HasDerivAt (fun hs ↦ log (4 * hs / (vs + 2 * hs))) _ hs :=
    (((hasDerivAt_id' _).const_mul 4).fun_div (((hasDerivAt_id' _).const_mul 2).const_add vs) (by positivity)).log (by positivity)
  rw [hder.deriv]
  field_simp
  ring

/-- With X1 = z and X2 = rs·z, the error amplification factor K = (1 + X1)(1 + X2)/(X2 − X1) equals (1/z + 1 + rs + rs·z)/(rs − 1). -/
theorem error_amplification_in_terms_of_radius_ratio (z rs : ℝ) (hz : 0 < z) (hrs : 0 < rs) (hne : rs * z - z ≠ 0) (hne1 : rs - 1 ≠ 0) :
    (1 + z) * (1 + rs * z) / (rs * z - z) = (1 / z + 1 + rs + rs * z) / (rs - 1) := by
  field_simp
  ring

end HeatingOfABeadByAtom
